import Mathlib

/-!
# Surface acoustic wave launched by a line charge on a piezoelectric substrate

A line charge q on a lossless piezoelectric half-space launches surface waves of potential amplitude Γ|q|. Fields are quasi-static. The effective permittivity at wavenumber k>0 is modelled as εs = e0·(k²−kf²)/(k²−km²), where e0 is its large-k limit (not the vacuum permittivity). Here kf=w/vF and km=w/vM, with angular frequency w and wave velocities vF on the free and vM on the metallised surface. The Green function is 1/(k·εs), and 1/Γ = −kf·dεs/dk at k=kf. Further, gg=e0·Γ, so km²=kf²(1+2·gg), and dl=(vF−vM)/vF is the fractional velocity gap.

A dielectric cover without mechanical effect multiplies the constant background term of εs by r0. This multiplies the wave's wavenumber by u, where u²=1+2·gg·(1−1/r0), and divides Γ by u²·r0². Alternatively, a grounded conducting lid lies at height hh over a vacuum gap; zz is the height above the surface.
-/

open Real

namespace SurfaceAcousticWaveLaunchedByA

/-- For k ≠ km, the model permittivity is the sum of the constant background e0 and the resonant term e0·(km² − kf²)/(k² − km²). -/
theorem effective_permittivity_eq_background_add_resonant_term (k kf km e0 : ℝ) (hk : 0 < k) (hkf : 0 < kf) (hkm : 0 < km) (he0 : 0 < e0)
    (hne : k ^ 2 - km ^ 2 ≠ 0) :
    e0 * (k ^ 2 - kf ^ 2) / (k ^ 2 - km ^ 2) = e0 + e0 * (km ^ 2 - kf ^ 2) / (k ^ 2 - km ^ 2) := by
  field_simp
  ring

/-- For positive k ≠ kf, e0 times the Green function splits into the surface-wave term −2·gg·kf/(k² − kf²) and the remainder 1/k + 2·gg·kf/(k·(k + kf)). -/
theorem green_function_eq_surface_wave_term_add_remainder (k kf gg : ℝ) (hk : 0 < k) (hkf : 0 < kf) (hgg : 0 < gg) (hne : k * (k ^ 2 - kf ^ 2) ≠ 0)
    (hne1 : k ^ 2 - kf ^ 2 ≠ 0) :
    (k ^ 2 - kf ^ 2 * (1 + 2 * gg)) / (k * (k ^ 2 - kf ^ 2)) = (-2) * gg * kf / (k ^ 2 - kf ^ 2) + 1 / k + 2 * gg * kf / (k * (k + kf)) := by
  field_simp
  ring

/-- With kf = w/vF and km = w/vM, the launch coefficient Γ = (km² − kf²)/(2·e0·kf²) equals (vF² − vM²)/(2·vM²·e0), which does not contain the frequency. -/
theorem launch_coefficient_in_terms_of_velocities (e0 vF vM w : ℝ) (he0 : 0 < e0) (hvF : 0 < vF) (hvM : 0 < vM) (hw : 0 < w) :
    ((w / vM) ^ 2 - (w / vF) ^ 2) / (2 * e0 * (w / vF) ^ 2) = (vF ^ 2 - vM ^ 2) / (2 * vM ^ 2 * e0) := by
  field_simp

/-- With vM = vF·(1 − dl), the pure number e0·Γ = (vF² − vM²)/(2·vM²) equals dl·(1 − dl/2)/(1 − dl)². -/
theorem scaled_launch_coefficient_in_terms_of_velocity_gap (vF dl : ℝ) (hvF : 0 < vF) (hdl : 0 < dl) (hne : 2 * (vF * (1 - dl)) ^ 2 ≠ 0)
    (hne1 : (1 - dl) ^ 2 ≠ 0) :
    (vF ^ 2 - (vF * (1 - dl)) ^ 2) / (2 * (vF * (1 - dl)) ^ 2) = dl * (1 - dl / 2) / (1 - dl) ^ 2 := by
  field_simp
  ring

/-- With u² = 1 + 2·gg·(1 − 1/r0), the factor u²·r0² by which a dielectric cover divides Γ equals r0·(r0 + 2·gg·(r0 − 1)). -/
theorem dielectric_cover_amplitude_divisor_eq (r0 gg : ℝ) (hr0 : 0 < r0) (hgg : 0 < gg) :
    (1 + 2 * gg * (1 - 1 / r0)) * r0 ^ 2 = r0 * (r0 + 2 * gg * (r0 - 1)) := by
  field_simp

/-- For the potential profile sinh(k·(hh − zz))/sinh(k·hh) under a grounded lid, the normal electric field at the surface per unit surface potential, which is minus the derivative of the profile with respect to zz at zz = 0, equals k·coth(k·hh). -/
theorem surface_field_under_grounded_lid_eq_k_coth (k hh : ℝ) (hk : 0 < k) (hhh : 0 < hh) :
    -deriv (fun zz ↦ sinh (k * (hh - zz)) / sinh (k * hh)) 0 = k / tanh (k * hh) := by
  have hder : HasDerivAt (fun zz ↦ sinh (k * (hh - zz)) / sinh (k * hh)) _ 0 :=
    (((hasDerivAt_id' _).const_sub hh).const_mul k).sinh.div_const (sinh (k * hh))
  rw [hder.deriv]
  simp only [Real.sinh_eq, Real.cosh_eq, Real.tanh_eq_sinh_div_cosh]
  field_simp
  ring

end SurfaceAcousticWaveLaunchedByA
